import Mathlib

/-!
# Eye openings of an RC link with a two-tap transmit equaliser

An ideal source drives a constant pad capacitance C through a linear resistance R, with time constant tc = RC. The receiver samples at the bit ends, and a = exp(−T/tc) is the decay factor over one bit time T. A transmit equaliser has taps (1,−b)/(1+b), with 0 ≤ b < 1. The relative eye is the worst-case eye height divided by the peak-to-peak source swing. Its form is taken as given: (1−2a+b)/(1+b) for b ≤ a and (1−b)/(1+b) for b ≥ a. It equals E₀ = 1−2a without equaliser and E₁ = (1−a)/(1+a) at the optimal tap b = a. In the pad voltage theorem, u is the constant source voltage, w the initial pad voltage and t the elapsed time. In the two sensitivity theorems, w is instead the bit time T.
-/

open Real

namespace EyeOpeningsOfAnRcLink

/-- For positive u, w, t and tc, the pad voltage v(t) = u + (w−u)·exp(−t/tc) satisfies the charging equation tc·dv/dt + v = u. -/
theorem pad_voltage_solves_rc_equation (u w t tc : ℝ) (hu : 0 < u) (hw : 0 < w) (ht : 0 < t) (htc : 0 < tc) :
    tc * deriv (fun t ↦ u + (w - u) * exp ((-t) / tc)) t + u + (w - u) * exp ((-t) / tc) = u := by
  have hder : HasDerivAt (fun t ↦ u + (w - u) * exp ((-t) / tc)) _ t :=
    (((hasDerivAt_id' _).fun_neg.div_const tc).exp.const_mul (w - u)).const_add u
  rw [hder.deriv]
  field_simp
  ring

/-- For positive a and b, the expression (1−2a+b)/(1+b), which is the relative eye for b ≤ a, has derivative 2a/(1+b)² with respect to the tap b. -/
theorem eye_slope_below_optimal_tap (a b : ℝ) (ha : 0 < a) (hb : 0 < b) :
    deriv (fun b ↦ (1 - 2 * a + b) / (1 + b)) b = 2 * a / (1 + b) ^ 2 := by
  have hder : HasDerivAt (fun b ↦ (1 - 2 * a + b) / (1 + b)) _ b :=
    ((hasDerivAt_id' _).const_add (1 - 2 * a)).fun_div ((hasDerivAt_id' _).const_add 1) (by positivity)
  rw [hder.deriv]
  ring

/-- For positive b, the expression (1−b)/(1+b), which is the relative eye for b ≥ a, has derivative −2/(1+b)² with respect to the tap b. -/
theorem eye_slope_above_optimal_tap (b : ℝ) (hb : 0 < b) :
    deriv (fun b ↦ (1 - b) / (1 + b)) b = (-2) / (1 + b) ^ 2 := by
  have hder : HasDerivAt (fun b ↦ (1 - b) / (1 + b)) _ b :=
    ((hasDerivAt_id' _).const_sub 1).fun_div ((hasDerivAt_id' _).const_add 1) (by positivity)
  rw [hder.deriv]
  ring

/-- For positive a, the optimally equalised relative eye E₁ exceeds the unequalised relative eye E₀ by 2a²/(1+a). -/
theorem equalised_minus_unequalised_eye (a : ℝ) (ha : 0 < a) :
    (1 - a) / (1 + a) - (1 - 2 * a) = 2 * a ^ 2 / (1 + a) := by
  field_simp
  ring

/-- For positive a ≠ 1, the contrast 1 − E₀/E₁ between the unequalised and the optimally equalised eye equals 2a²/(1−a). -/
theorem eye_contrast_in_terms_of_decay_factor (a : ℝ) (ha : 0 < a) (hne : 1 - a ≠ 0) :
    1 - (1 - 2 * a) * (1 + a) / (1 - a) = 2 * a ^ 2 / (1 - a) := by
  field_simp
  ring

/-- At fixed bit time w, the logarithmic sensitivity tc·dE₀/dtc of the unequalised relative eye equals −2a·w/tc, where a = exp(−w/tc) and w and tc are positive. -/
theorem unequalised_eye_sensitivity_to_time_constant (w tc : ℝ) (hw : 0 < w) (htc : 0 < tc) :
    tc * deriv (fun tc ↦ 1 - 2 * exp ((-w) / tc)) tc = (-2) * exp ((-w) / tc) * w / tc := by
  have hder : HasDerivAt (fun tc ↦ 1 - 2 * exp ((-w) / tc)) _ tc :=
    (((hasDerivAt_const _ (-w)).fun_div (hasDerivAt_id' _) (by positivity)).exp.const_mul 2).const_sub 1
  rw [hder.deriv]
  field_simp
  ring

/-- At fixed bit time w, the logarithmic sensitivity tc·dE₁/dtc of the optimally equalised relative eye equals −2a·(w/tc)/(1+a)², where a = exp(−w/tc) and w and tc are positive. -/
theorem equalised_eye_sensitivity_to_time_constant (w tc : ℝ) (hw : 0 < w) (htc : 0 < tc) :
    tc * deriv (fun tc ↦ (1 - exp ((-w) / tc)) / (1 + exp ((-w) / tc))) tc = (-2) * exp ((-w) / tc) * (w / tc) / (1 + exp ((-w) / tc)) ^ 2 := by
  have hder : HasDerivAt (fun tc ↦ (1 - exp ((-w) / tc)) / (1 + exp ((-w) / tc))) _ tc :=
    (((hasDerivAt_const _ (-w)).fun_div (hasDerivAt_id' _) (by positivity)).exp.const_sub 1).fun_div (((hasDerivAt_const _ (-w)).fun_div (hasDerivAt_id' _) (by positivity)).exp.const_add 1) (by positivity)
  rw [hder.deriv]
  field_simp
  ring

end EyeOpeningsOfAnRcLink
